import Mathlib

/-!
# Threshold-shift spread from random electron injection into a floating gate

Electrons enter a memory cell's floating gate at random and none leave; each raises the threshold voltage equally. The floating gate is an equipotential conductor with charge Qf, constant capacitance Cp to the control gate and constant total capacitance Co to the other electrodes, whose capacitance-weighted mean potential Vo is fixed. At threshold the floating gate has potential Vs.

Time is t. For independent arrivals at constant rate r, the electron count has the generating function G = exp(r·t·(s − 1)) with argument s; a is r times the pulse duration.

In a second model the rate after n arrivals is r·(1 − bb·n), so bb is the fraction of the initial rate r lost per electron. The mean count μ (written mm as an independent variable) and the variance v then obey dμ/dt = r·(1 − bb·μ) and dv/dt = r·(1 − bb·μ) − 2·bb·r·v.
-/

open Real

namespace ThresholdShiftSpreadFromRandomElectron

/-- With the floating gate at Vs and the control gate at the threshold voltage ((Cp + Co)·Vs − Co·Vo − Qf)/Cp, the charges on the capacitances Cp and Co add up to Qf. The capacitances, Vs, Vo and Qf are taken positive. -/
theorem threshold_voltage_satisfies_charge_balance (Cp Co Vs Vo Qf : ℝ) (hCp : 0 < Cp) (hCo : 0 < Co) (hVs : 0 < Vs) (hVo : 0 < Vo)
    (hQf : 0 < Qf) :
    Cp * (Vs - ((Cp + Co) * Vs - Co * Vo - Qf) / Cp) + Co * (Vs - Vo) = Qf := by
  field_simp
  ring

/-- The generating function G = exp(r·t·(s − 1)) satisfies ∂G/∂t = r·(s − 1)·G for positive t, s and r. -/
theorem generating_function_solves_constant_rate_equation (t s r : ℝ) (ht : 0 < t) (hs : 0 < s) (hr : 0 < r) :
    deriv (fun t ↦ exp (r * t * (s - 1))) t = r * (s - 1) * exp (r * t * (s - 1)) := by
  have hder : HasDerivAt (fun t ↦ exp (r * t * (s - 1))) _ t :=
    (((hasDerivAt_id' _).const_mul r).mul_const (s - 1)).exp
  rw [hder.deriv]
  ring

/-- The derivative of the end-of-pulse generating function exp(a·(s − 1)) with respect to s at s = 1, which gives the mean electron count, equals a. -/
theorem generating_function_slope_at_one_eq_rate_times_duration (a : ℝ) (ha : 0 < a) :
    deriv (fun s ↦ exp (a * (s - 1))) 1 = a := by
  have hder : HasDerivAt (fun s ↦ exp (a * (s - 1))) _ 1 :=
    (((hasDerivAt_id' _).sub_const 1).const_mul a).exp
  rw [hder.deriv]
  norm_num

/-- The function μ = (1 − exp(−bb·r·t))/bb satisfies dμ/dt = r·(1 − bb·μ), the equation for the mean count when the rate falls with each electron. -/
theorem mean_count_solves_falling_rate_equation (t r bb : ℝ) (ht : 0 < t) (hr : 0 < r) (hbb : 0 < bb) :
    deriv (fun t ↦ (1 - exp ((-bb) * r * t)) / bb) t = r * (1 - bb * (1 - exp ((-bb) * r * t)) / bb) := by
  have hder : HasDerivAt (fun t ↦ (1 - exp ((-bb) * r * t)) / bb) _ t :=
    (((hasDerivAt_id' _).const_mul ((-bb) * r)).exp.const_sub 1).div_const bb
  rw [hder.deriv]
  field_simp
  ring

/-- The function v = exp(−bb·r·t)·(1 − exp(−bb·r·t))/bb satisfies the variance equation of the falling-rate model, dv/dt = r·exp(−bb·r·t) − 2·bb·r·v, whose first term is the mean injection rate. -/
theorem variance_solves_falling_rate_equation_in_time (t r bb : ℝ) (ht : 0 < t) (hr : 0 < r) (hbb : 0 < bb) :
    deriv (fun t ↦ exp ((-bb) * r * t) * (1 - exp ((-bb) * r * t)) / bb) t = r * exp ((-bb) * r * t) - 2 * bb * r * exp ((-bb) * r * t) * (1 - exp ((-bb) * r * t)) / bb := by
  have hder : HasDerivAt (fun t ↦ exp ((-bb) * r * t) * (1 - exp ((-bb) * r * t)) / bb) _ t :=
    (((hasDerivAt_id' _).const_mul ((-bb) * r)).exp.fun_mul (((hasDerivAt_id' _).const_mul ((-bb) * r)).exp.const_sub 1)).div_const bb
  rw [hder.deriv]
  field_simp
  ring

/-- As a function of the mean count mm, v = mm·(1 − bb·mm) satisfies the variance equation of the falling-rate model with time eliminated, dv/d(mm) = 1 − 2·bb·v/(1 − bb·mm), wherever 1 − bb·mm ≠ 0. -/
theorem variance_solves_falling_rate_equation_in_mean_count (bb mm : ℝ) (hbb : 0 < bb) (hmm : 0 < mm) (hne : 1 - bb * mm ≠ 0) :
    deriv (fun mm ↦ mm * (1 - bb * mm)) mm = 1 - 2 * bb * mm * (1 - bb * mm) / (1 - bb * mm) := by
  have hder : HasDerivAt (fun mm ↦ mm * (1 - bb * mm)) _ mm :=
    (hasDerivAt_id' _).fun_mul (((hasDerivAt_id' _).const_mul bb).const_sub 1)
  rw [hder.deriv]
  field_simp
  ring

end ThresholdShiftSpreadFromRandomElectron
